import Mathlib

/-!
# Temperature dependence of DRAM retention with Gaussian activation energies

The cells of a DRAM array lose their stored charge through thermally activated leakage. A cell with activation energy E at absolute temperature T has the retention time a·exp(E/(kT)), where k is Boltzmann's constant and the prefactor a is the same for all cells and temperatures. The activation energies are Gaussian over the array, with mean m and standard deviation s, and do not depend on temperature.

In the first theorem, x is the absolute temperature, t the hold time and b Boltzmann's constant. The threshold energy b·x·ln(t/a) is the activation energy of a cell whose retention time equals t.

In the second theorem, b is instead the inverse thermal energy 1/(kT), and z is the standard normal quantile of a chosen failed fraction. It is positive, so this fraction is above one half.
-/

open Real

namespace TemperatureDependenceOfDramRetentionWith

/-- At fixed hold time, the signed deviation of the threshold energy from the mean activation energy (threshold minus mean), in units of the standard deviation, has the temperature derivative b·ln(t/a)/s. -/
theorem deriv_standardized_threshold_energy_wrt_temperature (x t a m s b : ℝ) (hx : 0 < x) (ht : 0 < t) (ha : 0 < a) (hm : 0 < m) (hs : 0 < s)
    (hb : 0 < b) :
    deriv (fun x ↦ (b * x * log (t / a) - m) / s) x = b * log (t / a) / s := by
  have hder : HasDerivAt (fun x ↦ (b * x * log (t / a) - m) / s) _ x :=
    ((((hasDerivAt_id' _).const_mul b).mul_const (log (t / a))).sub_const m).div_const s
  rw [hder.deriv]
  ring

/-- The derivative of the logarithm of the retention-time quantile a·exp((m + z·s)·b) with respect to the inverse thermal energy b is m + z·s, the activation energy that lies z standard deviations above the mean. -/
theorem deriv_log_retention_quantile_wrt_inverse_thermal_energy (a m s b z : ℝ) (ha : 0 < a) (hm : 0 < m) (hs : 0 < s) (hb : 0 < b) (hz : 0 < z) :
    deriv (fun b ↦ log (a * exp ((m + z * s) * b))) b = m + z * s := by
  have hder : HasDerivAt (fun b ↦ log (a * exp ((m + z * s) * b))) _ b :=
    (((hasDerivAt_id' _).const_mul (m + z * s)).exp.const_mul a).log (by positivity)
  rw [hder.deriv]
  field_simp

end TemperatureDependenceOfDramRetentionWith
